import Mathlib

/-!
# Goldstone fluctuations and scaling exponents in the ordered O(N) model

Consider the O(N) model in d dimensions (physically 2 < d < 4) below its critical temperature, with reduced temperature t, spontaneous order parameter M₀, stiffness K and a small field H. Transverse fluctuations of wavenumber q have propagator 1/[K(q² + ms²)], with mass ms = √(HM₀/K). The loop expansion parameter is g = (HM₀/K)^((d−2)/2)/K. At lowest loop order, the Goldstone part of the longitudinal susceptibility is χ_L ∝ (M₀/K)^(d/2) H^((d−4)/2).

Near the critical point, K ∝ |t|^Kexpo and M₀ ∝ |t|^Mexpo. The symbol nus is the correlation-length exponent ν, and yH is the scaling exponent of H, equal to d minus the dimension of the order-parameter field. Josephson's relation Kexpo = (d − 2)·nus and the scaling relation Mexpo = nus·(d − yH) are taken as hypotheses. The theorems are algebraic steps for the equation of state and for the powers of |t| in g and χ_L.
-/

open Real

namespace GoldstoneFluctuationsAndScalingExponentsIn

/-- For positive q and ms, the transverse propagator minus its zero-field form, both without the factor 1/K, equals −ms²/[q²(q² + ms²)]. -/
theorem massive_minus_massless_propagator (q ms : ℝ) (hq : 0 < q) (hms : 0 < ms) :
    1 / (q ^ 2 + ms ^ 2) - 1 / q ^ 2 = (-ms ^ 2) / (q ^ 2 * (q ^ 2 + ms ^ 2)) := by
  field_simp
  ring

/-- Given the scaling relations for Kexpo and Mexpo, the exponent of |t| in the loop parameter g at fixed H, (Mexpo − Kexpo)(d − 2)/2 − Kexpo, equals −nus·yH·(d − 2)/2. This is the exponent of |t| in (H/|t|^(nus·yH))^((d−2)/2). -/
theorem loop_parameter_temperature_exponent (nus yH d Kexpo Mexpo : ℝ) (hnus : 0 < nus) (hyH : 0 < yH) (hd : 0 < d)
    (eKexpo : Kexpo = (d - 2) * nus) (eMexpo : Mexpo = nus * (d - yH)) :
    (Mexpo - Kexpo) * (d - 2) / 2 - Kexpo = (-nus) * yH * (d - 2) / 2 := by
  subst eMexpo eKexpo
  ring

/-- Given the scaling relations for Kexpo and Mexpo, the exponent of |t| in the amplitude (M₀/K)^(d/2) of χ_L equals −nus·(2·yH − d) − nus·yH·(d − 4)/2. This is the exponent of |t| in the scaling form |t|^(−nus·(2·yH − d))·(H/|t|^(nus·yH))^((d−4)/2). -/
theorem longitudinal_susceptibility_temperature_exponent (nus yH d Kexpo Mexpo : ℝ) (hnus : 0 < nus) (hyH : 0 < yH) (hd : 0 < d)
    (eKexpo : Kexpo = (d - 2) * nus) (eMexpo : Mexpo = nus * (d - yH)) :
    (Mexpo - Kexpo) * d / 2 = (-nus) * (2 * yH - d) - nus * yH * (d - 4) / 2 := by
  subst eMexpo eKexpo
  ring

end GoldstoneFluctuationsAndScalingExponentsIn
